import Mathlib

/-!
# Self-limited freezing of a melt pocket sealed in an elastic crystal

Melt (bulk modulus kl) fills a sealed spherical cavity (radius a, volume V₀) in a linearly elastic crystal (bulk modulus ks, shear modulus g), isotropic unless called cubic. At undercooling ΔT below the zero-pressure melting temperature T₀, the mass fraction fs freezes. Interface energy and thermal expansion are neglected. With zero-pressure melt and crystal densities ρₗ, ρₛ and specific latent heat L, es = ρₗ/ρₛ−1 > 0 and drv = ρₗLΔT/T₀. The melt pressure is p; Plin is its first-order value, Pfin its value keeping products of fs and pressure. At radius r, ur = aa·r + bb/r² is the radial displacement, dil the dilatation, srr and stt the radial and hoop stresses (tension positive); x = (a/outer radius)³. For cubic crystals, c1 = C₁₁, c2 = C₁₂, g is the Voigt shear modulus, and d1, d2, −(d1+d2) are normal strains along the cubic axes.
-/

open Real

namespace SelfLimitedFreezingOfAMelt

/-- For the radial displacement aa·r + bb/r² with positive aa and bb, Hooke's law gives the radial stress 3·ks·aa − 4·g·bb/r³. -/
theorem radial_stress_from_hookes_law (r g ks aa bb ur dil srr : ℝ) (hr : 0 < r) (hg : 0 < g) (hks : 0 < ks) (haa : 0 < aa)
    (hbb : 0 < bb) (eur : ur = aa * r + bb / r ^ 2)
    (edil : dil = deriv (fun r ↦ aa * r + bb / r ^ 2) r + 2 * ur / r)
    (esrr : srr = ks * dil + 2 * g * (deriv (fun r ↦ aa * r + bb / r ^ 2) r - dil / 3)) :
    srr = 3 * ks * aa - 4 * g * bb / r ^ 3 := by
  subst esrr edil eur
  have hder : HasDerivAt (fun r ↦ aa * r + bb / r ^ 2) _ r :=
    ((hasDerivAt_id' _).const_mul aa).fun_add ((hasDerivAt_const _ bb).fun_div ((hasDerivAt_id' _).fun_pow 2) (by positivity))
  rw [hder.deriv]
  field_simp
  ring

/-- For the radial displacement aa·r + bb/r² with positive aa and bb, Hooke's law gives the hoop stress 3·ks·aa + 2·g·bb/r³. -/
theorem hoop_stress_from_hookes_law (r g ks aa bb ur dil stt : ℝ) (hr : 0 < r) (hg : 0 < g) (hks : 0 < ks) (haa : 0 < aa)
    (hbb : 0 < bb) (eur : ur = aa * r + bb / r ^ 2)
    (edil : dil = deriv (fun r ↦ aa * r + bb / r ^ 2) r + 2 * ur / r)
    (estt : stt = ks * dil + 2 * g * (ur / r - dil / 3)) :
    stt = 3 * ks * aa + 2 * g * bb / r ^ 3 := by
  subst estt edil eur
  have hder : HasDerivAt (fun r ↦ aa * r + bb / r ^ 2) _ r :=
    ((hasDerivAt_id' _).const_mul aa).fun_add ((hasDerivAt_const _ bb).fun_div ((hasDerivAt_id' _).fun_pow 2) (by positivity))
  rw [hder.deriv]
  field_simp
  ring

/-- With the coefficients for a free outer surface, aa = p·x/(3·ks·(1−x)) and bb = p·a³/(4·g·(1−x)), the relative change of cavity volume per unit pressure, 3·ur/(a·p) at r = a, equals (3/(4·g) + x/ks)/(1−x). -/
theorem wall_compliance_with_free_outer_surface (a p g ks x : ℝ) (ha : 0 < a) (hp : 0 < p) (hg : 0 < g) (hks : 0 < ks) (hx : 0 < x)
    (hne : 3 * ks * (1 - x) ≠ 0) (hne1 : 4 * g * (1 - x) ≠ 0) (hne2 : 1 - x ≠ 0) :
    3 * (p * x / (3 * ks * (1 - x)) * a + p * a ^ 3 / (4 * g * (1 - x)) / a ^ 2) / (a * p) = (3 / (4 * g) + x / ks) / (1 - x) := by
  field_simp
  ring

/-- With the coefficients for a clamped outer surface, bb = p·a³/(4·g + 3·ks·x) and aa = −bb·x/a³, the relative change of cavity volume per unit pressure, 3·ur/(a·p) at r = a, equals 3·(1−x)/(4·g + 3·ks·x). -/
theorem wall_compliance_with_clamped_outer_surface (a p g ks x : ℝ) (ha : 0 < a) (hp : 0 < p) (hg : 0 < g) (hks : 0 < ks) (hx : 0 < x) :
    3 * ((-(p * a ^ 3 / (4 * g + 3 * ks * x))) * x / a ^ 3 * a + p * a ^ 3 / (4 * g + 3 * ks * x) / a ^ 2) / (a * p) = 3 * (1 - x) / (4 * g + 3 * ks * x) := by
  field_simp
  ring

/-- Take the free energy change per volume V₀ as −drv·fs plus the elastic energies Plin²/(2·kl) of the melt and 3·Plin²/(8·g) of a large crystal, where Plin = fs·es/(1/kl + 3/(4·g)). Its derivative with respect to fs is −drv + es·Plin. -/
theorem free_energy_derivative_in_frozen_fraction (g kl es drv fs Plin : ℝ) (hg : 0 < g) (hkl : 0 < kl) (hes : 0 < es) (hdrv : 0 < drv)
    (hfs : 0 < fs) (ePlin : Plin = fs * es / (1 / kl + 3 / (4 * g))) :
    deriv (fun fs ↦ (-drv) * fs + (fs * es / (1 / kl + 3 / (4 * g))) ^ 2 / (2 * kl) + 3 * (fs * es / (1 / kl + 3 / (4 * g))) ^ 2 / (8 * g)) fs = (-drv) + es * Plin := by
  subst ePlin
  have hder : HasDerivAt (fun fs ↦ (-drv) * fs + (fs * es / (1 / kl + 3 / (4 * g))) ^ 2 / (2 * kl) + 3 * (fs * es / (1 / kl + 3 / (4 * g))) ^ 2 / (8 * g)) _ fs :=
    (((hasDerivAt_id' _).const_mul (-drv)).fun_add (((((hasDerivAt_id' _).mul_const es).div_const (1 / kl + 3 / (4 * g))).fun_pow 2).div_const (2 * kl))).fun_add ((((((hasDerivAt_id' _).mul_const es).div_const (1 / kl + 3 / (4 * g))).fun_pow 2).const_mul 3).div_const (8 * g))
  rw [hder.deriv]
  grind

/-- For normal strains that sum to zero, their elastic energy density in a cubic crystal equals (c1 − c2)/2 times the sum of their squares. -/
theorem cubic_energy_density_of_traceless_normal_strain (c1 c2 d1 d2 : ℝ) (hc1 : 0 < c1) (hc2 : 0 < c2) :
    c1 * (d1 ^ 2 + d2 ^ 2 + (d1 + d2) ^ 2) / 2 + c2 * (d1 * d2 - d1 * (d1 + d2) - d2 * (d1 + d2)) = (c1 - c2) / 2 * (d1 ^ 2 + d2 ^ 2 + (d1 + d2) ^ 2) := by
  ring

/-- The potential energy 8π·g·bb²/a³ − 4π·p·bb of the trial displacement bb/r² in a large cubic crystal, evaluated at bb = p·a³/(4·g), equals −3·V₀·p²/(8·g), where V₀ = 4π·a³/3. -/
theorem potential_energy_of_trial_displacement (a p g : ℝ) (ha : 0 < a) (hp : 0 < p) (hg : 0 < g) :
    8 * π * g * (p * a ^ 3 / (4 * g)) ^ 2 / a ^ 3 - 4 * π * p * (p * a ^ 3 / (4 * g)) = (-(4 * π * a ^ 3 / 3)) * 3 * p ^ 2 / (8 * g) := by
  field_simp
  ring

/-- At the pressure Pfin = fs·es/((1−fs)/kl + 3·(1−fs·(1+es))/(4·g)), with nonzero denominator, the volume of the compressed remaining melt equals that of the elastically widened remaining cavity in a large crystal. Both volumes are in units of V₀ and follow linear strain laws, with the products of fs and pressure kept. -/
theorem pressure_satisfies_volume_balance_with_product_terms (g kl es fs Pfin : ℝ) (hg : 0 < g) (hkl : 0 < kl) (hes : 0 < es) (hfs : 0 < fs)
    (hne : (1 - fs) / kl + (1 - fs * (1 + es)) * 3 / (4 * g) ≠ 0)
    (ePfin : Pfin = fs * es / ((1 - fs) / kl + (1 - fs * (1 + es)) * 3 / (4 * g))) :
    (1 - fs) * (1 - Pfin / kl) = (1 - fs * (1 + es)) * (1 + 3 * Pfin / (4 * g)) := by
  subst ePfin
  grind

end SelfLimitedFreezingOfAMelt
